import Mathlib

/-!
# Ferroelectric switching in the random field of frozen dipoles

A ferroelectric film is switched by a uniform field Es. Randomly placed frozen dipoles add a local field hs along Es, with a Lorentzian distribution of half-width at half-maximum Gs. A region with Es + hs > 0 has the switching time t₀ = t∞ exp(Aa/(Es + hs)), where Aa is the activation field and t∞ the infinite-field limit of t₀. At time t, ys = ln(t/t₁), where t₁ is the value of t₀ at hs = 0. To first order in hs, ln t₀ has the half-width w = Aa Gs/Es².

In the first theorem u = |k b|/r³, where b/r³ is the field of one dipole at distance r and k is the Fourier variable conjugate to the field. In the last theorem u = ys/w and gs = Gs/Es.
-/

open Real

namespace FerroelectricSwitchingInTheRandomField

/-- For u > 0, (1 − cos u)/u² is the derivative of −(1 − cos u)/u with respect to u, plus sin u/u. -/
theorem one_sub_cos_div_sq_eq_deriv_add_sin_div (u : ℝ) (hu : 0 < u) :
    (1 - cos u) / u ^ 2 = deriv (fun u ↦ (-(1 - cos u)) / u) u + sin u / u := by
  have hder : HasDerivAt (fun u ↦ (-(1 - cos u)) / u) _ u :=
    ((hasDerivAt_id' _).cos.const_sub 1).fun_neg.fun_div (hasDerivAt_id' _) (by positivity)
  rw [hder.deriv]
  field_simp
  ring

/-- The derivative of ln(t₀/t∞) = Aa/(Es + hs) with respect to the local field hs, taken at hs = 0, is −Aa/Es². -/
theorem deriv_log_switching_time_at_zero_local_field (Es Aa : ℝ) (hEs : 0 < Es) (hAa : 0 < Aa) (hne : Es + 0 ≠ 0) :
    deriv (fun hs ↦ Aa / (Es + hs)) 0 = (-Aa) / Es ^ 2 := by
  have hder : HasDerivAt (fun hs ↦ Aa / (Es + hs)) _ 0 :=
    (hasDerivAt_const _ Aa).fun_div ((hasDerivAt_id' _).const_add Es) (by positivity)
  rw [hder.deriv]
  ring

/-- For ys > 0, the applied field minus the total field at which t₀ = t, divided by the half-width Gs, equals (ys/w)/(1 + Es ys/Aa). -/
theorem applied_sub_threshold_total_field_div_half_width (Gs Es Aa ys : ℝ) (hGs : 0 < Gs) (hEs : 0 < Es) (hAa : 0 < Aa) (hys : 0 < ys) :
    (Es - Aa / (Aa / Es + ys)) / Gs = ys / (Aa * Gs / Es ^ 2) / (1 + Es * ys / Aa) := by
  field_simp
  ring

/-- For positive u and gs, the quotient (a − b)/(1 + a b) with a = u and b = u/(1 + gs u) equals gs u²/(1 + gs u + u²). -/
theorem tangent_difference_quotient_eq (u gs : ℝ) (hu : 0 < u) (hgs : 0 < gs) :
    (u - u / (1 + gs * u)) / (1 + u ^ 2 / (1 + gs * u)) = gs * u ^ 2 / (1 + gs * u + u ^ 2) := by
  field_simp
  ring

end FerroelectricSwitchingInTheRandomField
